import Mathlib

/-!
# Occupation and mean current of a single oxide trap

A trap in a uniform oxide film between wide parallel plates at fixed voltage holds at most one extra electron. It captures from the cathode at constant rate 1/a while empty and emits to the anode at constant rate 1/b while full; nothing flows back. Thus a is the mean capture time and b the mean emission time. The probability p that the trap is full at time t is taken to obey dp/dt = (1 − p)/a − p/b, with steady-state occupied fraction f = b/(a + b). The symbol u = x/d is the trap's distance x from the cathode divided by the film thickness d. By the Shockley–Ramo theorem, taken as a premise, a capture drives the charge qu through the circuit and an emission drives q(1 − u), where q is the elementary charge.
-/

open Real

namespace OccupationAndMeanCurrentOfA

/-- For t > 0, the occupation probability p(t) = f(1 − exp(−t/τ)), with f = b/(a + b) and relaxation time τ = ab/(a + b), satisfies the rate equation dp/dt = (1 − p)/a − p/b. -/
theorem occupation_relaxation_solves_rate_equation (a b t : ℝ) (ha : 0 < a) (hb : 0 < b) (ht : 0 < t) :
    deriv (fun t ↦ b / (a + b) * (1 - exp ((-t) * (a + b) / (a * b)))) t = (1 - b / (a + b) * (1 - exp ((-t) * (a + b) / (a * b)))) / a - b / (a + b) * (1 - exp ((-t) * (a + b) / (a * b))) / b := by
  have hder : HasDerivAt (fun t ↦ b / (a + b) * (1 - exp ((-t) * (a + b) / (a * b)))) _ t :=
    ((((hasDerivAt_id' _).fun_neg.mul_const (a + b)).div_const (a * b)).exp.const_sub 1).const_mul (b / (a + b))
  rw [hder.deriv]
  field_simp
  ring

/-- The steady-state capture rate (1 − f)/a weighted by u and the emission rate f/b weighted by 1 − u add up to 1/(a + b). This sum is the mean current divided by q, and at given a and b it does not depend on the trap's position u. -/
theorem steady_current_independent_of_trap_position (a b u : ℝ) (ha : 0 < a) (hb : 0 < b) (hu : 0 < u) :
    u * (1 - b / (a + b)) / a + (1 - u) * (b / (a + b)) / b = 1 / (a + b) := by
  field_simp
  ring

end OccupationAndMeanCurrentOfA
